import Mathlib

/-!
# Square-root ripening of islands exchanging material through a vapour

Fixed-shape islands ripen through a uniform vapour at constant total volume, with a self-similar size distribution. An island of radius r has volume aV·r³, exposed area aS·r² and excess free energy aE·r²; Om is the volume per formula unit. With linearised capillarity it gains jj·el·(1/r_c−1/r) formula units per area and time (jj: exchange flux over bulk solid; el: capillary length; r_c: critical radius), so dr/dt = Ak·(1/r_c−1/r). In theorems without time t, r0 is r_c; elsewhere r0 is its initial value and rcs its value at t. At scaled radius u = r/r_c, Pu is the probability density and Gu the fraction of larger islands; w = u/(2−u). The square r_c² grows at rate 2·Ak/lamq; the late stage has lamq = 4. For lamq > 4, Q = u²−lamq·u+lamq has zeros ua < ub, and Gu vanishes at ua with exponent q.
-/

open Real

namespace SquareRootRipeningOfIslandsExchanging

/-- The excess chemical potential of an island, Om·(dE/dr)/(dV/dr) with E = aE·r² and V = aV·r³, equals 2·aE·Om/(3·aV·r). -/
theorem excess_chemical_potential_of_island (r aV aE Om : ℝ) (hr : 0 < r) (haV : 0 < aV) (haE : 0 < aE) (hOm : 0 < Om)
    (hne : deriv (fun r ↦ aV * r ^ 3) r ≠ 0) :
    Om * deriv (fun r ↦ aE * r ^ 2) r / deriv (fun r ↦ aV * r ^ 3) r = 2 * aE * Om / (3 * aV * r) := by
  have hder1 : HasDerivAt (fun r ↦ aE * r ^ 2) _ r :=
    ((hasDerivAt_id' _).fun_pow 2).const_mul aE
  have hder2 : HasDerivAt (fun r ↦ aV * r ^ 3) _ r :=
    ((hasDerivAt_id' _).fun_pow 3).const_mul aV
  rw [hder1.deriv, hder2.deriv]
  field_simp
  ring

/-- The volume gained per unit time through the exposed surface, divided by dV/dr, equals aS·Om·jj·el/(3·aV) times (1/r0 − 1/r), where r0 is the critical radius. -/
theorem growth_law_from_volume_balance (r r0 aV aS Om jj el : ℝ) (hr : 0 < r) (hr0 : 0 < r0) (haV : 0 < aV) (haS : 0 < aS)
    (hOm : 0 < Om) (hjj : 0 < jj) (hel : 0 < el) (hne : deriv (fun r ↦ aV * r ^ 3) r ≠ 0) :
    Om * aS * r ^ 2 * jj * (1 + el / r0 - (1 + el / r)) / deriv (fun r ↦ aV * r ^ 3) r = aS * Om * jj * el / (3 * aV) * (1 / r0 - 1 / r) := by
  have hder : HasDerivAt (fun r ↦ aV * r ^ 3) _ r :=
    ((hasDerivAt_id' _).fun_pow 3).const_mul aV
  rw [hder.deriv]
  field_simp
  ring

/-- For one island, dV/dr times the growth velocity Ak·(1/r0 − 1/r) equals 3·aV·Ak·(r²/r0 − r), where r0 is the critical radius. -/
theorem volume_change_rate_of_one_island (r r0 Ak aV : ℝ) (hr : 0 < r) (hr0 : 0 < r0) (hAk : 0 < Ak) (haV : 0 < aV) :
    deriv (fun r ↦ aV * r ^ 3) r * Ak * (1 / r0 - 1 / r) = 3 * aV * Ak * (r ^ 2 / r0 - r) := by
  have hder : HasDerivAt (fun r ↦ aV * r ^ 3) _ r :=
    ((hasDerivAt_id' _).fun_pow 3).const_mul aV
  rw [hder.deriv]
  field_simp
  ring

/-- For q > 0, the product of ua = (2q + 3)/(q + 3) and ub = (2q + 3)/q equals their sum lamq. -/
theorem parametrised_zeros_product_eq_sum (q ua ub lamq : ℝ) (hq : 0 < q) (eua : ua = (2 * q + 3) / (q + 3))
    (eub : ub = (2 * q + 3) / q) (elamq : lamq = ua + ub) :
    ua * ub = lamq := by
  subst elamq eub eua
  field_simp
  ring

/-- For q > 0, with ua = (2q + 3)/(q + 3) and ub = (2q + 3)/q, the ratio 3·ua/(ub − ua) equals the exponent q. -/
theorem exponent_from_parametrised_zeros (q ua ub : ℝ) (hq : 0 < q) (hne : ub - ua ≠ 0) (eua : ua = (2 * q + 3) / (q + 3))
    (eub : ub = (2 * q + 3) / q) :
    3 * ua / (ub - ua) = q := by
  subst eub eua
  field_simp
  ring

/-- For lamq = 4, the polynomial Q = u² − 4u + 4 is the perfect square (2 − u)². -/
theorem quadratic_is_perfect_square_at_four (u : ℝ) (hu : 0 < u) :
    u ^ 2 - 4 * u + 4 = (2 - u) ^ 2 := by
  ring

/-- The late-stage expressions Pu = 24u/(2 − u)⁵·exp(−3u/(2 − u)) and Gu = (2/(2 − u))³·exp(−3u/(2 − u)) satisfy Pu = 3u·Gu/(2 − u)². -/
theorem density_in_terms_of_fraction_of_larger_islands (u Gu Pu : ℝ) (hu : 0 < u) (hne : 2 - u ≠ 0) (hne1 : (2 - u) ^ 5 ≠ 0)
    (hne2 : (2 - u) ^ 2 ≠ 0) (eGu : Gu = (2 / (2 - u)) ^ 3 * exp ((-3) * u / (2 - u)))
    (ePu : Pu = 24 * u / (2 - u) ^ 5 * exp ((-3) * u / (2 - u))) :
    Pu = 3 * u * Gu / (2 - u) ^ 2 := by
  subst ePu eGu
  field_simp
  ring

/-- Substituting u = 2w/(1 + w), with w > 0, turns the fraction of larger islands (2/(2 − u))³·exp(−3u/(2 − u)) into (1 + w)³·exp(−3w). -/
theorem fraction_of_larger_islands_after_substitution (w : ℝ) (hw : 0 < w) (hne : 2 - 2 * w / (1 + w) ≠ 0) :
    (2 / (2 - 2 * w / (1 + w))) ^ 3 * exp ((-3) * (2 * w / (1 + w)) / (2 - 2 * w / (1 + w))) = (1 + w) ^ 3 * exp ((-3) * w) := by
  field_simp
  ring

/-- With the critical radius rcs = √(r0² + Ak·t/2), the upper limit 2·rcs of the island radii obeys the growth law: its time derivative is Ak·(1/rcs − 1/(2·rcs)). -/
theorem twice_critical_radius_obeys_growth_law (r0 t Ak rcs : ℝ) (hr0 : 0 < r0) (ht : 0 < t) (hAk : 0 < Ak)
    (ercs : rcs = √(r0 ^ 2 + Ak * t / 2)) :
    deriv (fun t ↦ 2 * √(r0 ^ 2 + Ak * t / 2)) t = Ak * (1 / rcs - 1 / (2 * rcs)) := by
  subst ercs
  have hder : HasDerivAt (fun t ↦ 2 * √(r0 ^ 2 + Ak * t / 2)) _ t :=
    (((((hasDerivAt_id' _).const_mul Ak).div_const 2).const_add (r0 ^ 2)).sqrt (by positivity)).const_mul 2
  rw [hder.deriv]
  ring

/-- With the mean radius taken as 8/9 of the critical radius √(r0² + Ak·t/2), its square has the constant time derivative 32·Ak/81. -/
theorem squared_mean_radius_grows_at_constant_rate (r0 t Ak : ℝ) (hr0 : 0 < r0) (ht : 0 < t) (hAk : 0 < Ak) :
    deriv (fun t ↦ (8 * √(r0 ^ 2 + Ak * t / 2) / 9) ^ 2) t = 32 * Ak / 81 := by
  have hder : HasDerivAt (fun t ↦ (8 * √(r0 ^ 2 + Ak * t / 2) / 9) ^ 2) _ t :=
    (((((((hasDerivAt_id' _).const_mul Ak).div_const 2).const_add (r0 ^ 2)).sqrt (by positivity)).const_mul 8).div_const 9).fun_pow 2
  rw [hder.deriv]
  field_simp
  ring

/-- For an island of radius r = u·rcs that follows the growth law, with rcs = √(r0² + Ak·t/2), the ratio (dr/dt − u·d(rcs)/dt)/(d(rcs)/dt), which is du/d(ln rcs), equals −(2 − u)²/u. -/
theorem drift_of_scaled_radius (u r0 t Ak rcs : ℝ) (hu : 0 < u) (hr0 : 0 < r0) (ht : 0 < t) (hAk : 0 < Ak)
    (hne : deriv (fun t ↦ √(r0 ^ 2 + Ak * t / 2)) t ≠ 0)
    (ercs : rcs = √(r0 ^ 2 + Ak * t / 2)) :
    (Ak * (1 / rcs - 1 / (u * rcs)) - u * deriv (fun t ↦ √(r0 ^ 2 + Ak * t / 2)) t) / deriv (fun t ↦ √(r0 ^ 2 + Ak * t / 2)) t = (-(2 - u) ^ 2) / u := by
  subst ercs
  have hder : HasDerivAt (fun t ↦ √(r0 ^ 2 + Ak * t / 2)) _ t :=
    ((((hasDerivAt_id' _).const_mul Ak).div_const 2).const_add (r0 ^ 2)).sqrt (by positivity)
  rw [hder.deriv]
  field_simp
  ring

end SquareRootRipeningOfIslandsExchanging
